import Mathlib

/-!
# Joule heat of a threshold write pulse in a spin-orbit memory cell

A rectangular current pulse writes a spin-orbit memory cell through its heavy-metal channel. The pulse length is t, and the current is taken to be exactly the threshold k·(1 + s/t), where k is the long-pulse limit of the threshold current and s is the time constant of the threshold law. The channel resistance r is constant, and the energy counted is the Joule heat in the channel, r·k²·(1 + s/t)²·t without idle time. The number y is the fraction by which a pulse is longer than s, so that t = (1 + y)·s. With an idle time d, the current flows at full amplitude for the time t + d, but only t enters the threshold law.
-/

open Real

namespace JouleHeatOfAThresholdWrite

/-- The Joule heat of a threshold pulse of length t is the constant 4·r·k²·s plus the term r·k²·(t − s)²/t. -/
theorem joule_heat_eq_constant_add_square_term (t s r k : ℝ) (ht : 0 < t) (hs : 0 < s) (hr : 0 < r) (hk : 0 < k) :
    r * k ^ 2 * (1 + s / t) ^ 2 * t = 4 * r * k ^ 2 * s + r * k ^ 2 * (t - s) ^ 2 / t := by
  field_simp
  ring

/-- The derivative of the Joule heat with respect to the pulse length t is r·k²·(1 − s²/t²). -/
theorem deriv_joule_heat_wrt_pulse_length (t s r k : ℝ) (ht : 0 < t) (hs : 0 < s) (hr : 0 < r) (hk : 0 < k) :
    deriv (fun t ↦ r * k ^ 2 * (1 + s / t) ^ 2 * t) t = r * k ^ 2 * (1 - s ^ 2 / t ^ 2) := by
  have hder : HasDerivAt (fun t ↦ r * k ^ 2 * (1 + s / t) ^ 2 * t) _ t :=
    (((((hasDerivAt_const _ s).fun_div (hasDerivAt_id' _) (by positivity)).const_add 1).fun_pow 2).const_mul (r * k ^ 2)).fun_mul (hasDerivAt_id' _)
  rw [hder.deriv]
  grind

/-- The Joule heat of a threshold pulse of length (1 + y)·s, divided by that of a pulse of length s, is 1 + y²/(4·(1 + y)). -/
theorem relative_joule_heat_of_longer_pulse (y : ℝ) (hy : 0 < y) :
    (1 + 1 / (1 + y)) ^ 2 * (1 + y) / 4 = 1 + y ^ 2 / (4 * (1 + y)) := by
  field_simp
  ring

/-- With a fixed idle time d, the Joule heat divided by r·k² is (t + s)²·(t + d)/t². Its derivative with respect to t is (t + s)/t³ times t² − s·t − 2·s·d. -/
theorem deriv_scaled_joule_heat_with_idle_time (t s d : ℝ) (ht : 0 < t) (hs : 0 < s) (hd : 0 < d) :
    deriv (fun t ↦ (t + s) ^ 2 * (t + d) / t ^ 2) t = (t + s) / t ^ 3 * (t ^ 2 - s * t - 2 * s * d) := by
  have hder : HasDerivAt (fun t ↦ (t + s) ^ 2 * (t + d) / t ^ 2) _ t :=
    ((((hasDerivAt_id' _).add_const s).fun_pow 2).fun_mul ((hasDerivAt_id' _).add_const d)).fun_div ((hasDerivAt_id' _).fun_pow 2) (by positivity)
  rw [hder.deriv]
  field_simp
  ring

end JouleHeatOfAThresholdWrite
